import Mathlib

/-!
# Time derivatives of the spin amplitudes for two-site jumps

A spin jumps between two equally populated sites with angular frequencies ω̄ + d and ω̄ − d, so d is half their difference. k is the probability per unit time of leaving either site. Spin couplings and other relaxation are omitted. At time t after a first pulse, before any second pulse, the sites contribute the complex amplitudes m± = ½·exp(iω̄t)·(u ± iw), where

u = exp(−kt)·[cosh(Lt) + (k/L)·sinh(Lt)],
w = exp(−kt)·(d/L)·sinh(Lt),
L = √(k² − d²).

These expressions are taken as given. A second pulse at time t yields an echo of amplitude u² + w² at time 2t. In the theorems, uu and ww are the values of u and w at time t. They assume k, d, t > 0 and a nonzero real square root L, which means k > d.
-/

open Real

namespace TimeDerivativesOfTheSpinAmplitudes

/-- For k > d > 0 and t > 0, the time derivative of the amplitude component u is −d·w. -/
theorem deriv_u_eq_neg_d_mul_w (k d t L ww : ℝ) (hk : 0 < k) (hd : 0 < d) (ht : 0 < t) (hne : L ≠ 0)
    (hne1 : √(k ^ 2 - d ^ 2) ≠ 0) (eL : L = √(k ^ 2 - d ^ 2))
    (eww : ww = exp ((-k) * t) * d / L * sinh (L * t)) :
    deriv (fun t ↦ exp ((-k) * t) * (cosh (√(k ^ 2 - d ^ 2) * t) + k / √(k ^ 2 - d ^ 2) * sinh (√(k ^ 2 - d ^ 2) * t))) t = (-d) * ww := by
  subst eww eL
  have hder : HasDerivAt (fun t ↦ exp ((-k) * t) * (cosh (√(k ^ 2 - d ^ 2) * t) + k / √(k ^ 2 - d ^ 2) * sinh (√(k ^ 2 - d ^ 2) * t))) _ t :=
    ((hasDerivAt_id' _).const_mul (-k)).exp.fun_mul (((hasDerivAt_id' _).const_mul (√(k ^ 2 - d ^ 2))).cosh.fun_add (((hasDerivAt_id' _).const_mul (√(k ^ 2 - d ^ 2))).sinh.const_mul (k / √(k ^ 2 - d ^ 2))))
  rw [hder.deriv]
  grind

/-- For k > d > 0 and t > 0, the time derivative of the amplitude component w is d·u − 2k·w. -/
theorem deriv_w_eq_d_mul_u_sub_two_k_mul_w (k d t L uu ww : ℝ) (hk : 0 < k) (hd : 0 < d) (ht : 0 < t) (hne : L ≠ 0)
    (hne1 : √(k ^ 2 - d ^ 2) ≠ 0) (eL : L = √(k ^ 2 - d ^ 2))
    (euu : uu = exp ((-k) * t) * (cosh (L * t) + k / L * sinh (L * t)))
    (eww : ww = exp ((-k) * t) * d / L * sinh (L * t)) :
    deriv (fun t ↦ exp ((-k) * t) * d / √(k ^ 2 - d ^ 2) * sinh (√(k ^ 2 - d ^ 2) * t)) t = d * uu - 2 * k * ww := by
  subst eww euu eL
  have hder : HasDerivAt (fun t ↦ exp ((-k) * t) * d / √(k ^ 2 - d ^ 2) * sinh (√(k ^ 2 - d ^ 2) * t)) _ t :=
    ((((hasDerivAt_id' _).const_mul (-k)).exp.mul_const d).div_const (√(k ^ 2 - d ^ 2))).fun_mul ((hasDerivAt_id' _).const_mul (√(k ^ 2 - d ^ 2))).sinh
  rw [hder.deriv]
  field_simp
  ring

end TimeDerivativesOfTheSpinAmplitudes
